import Mathlib

/-!
# Splitting the gap between transistor gates into contact and spacers for minimum RC delay

A transistor discharges an identical transistor's gate with delay τ = RC. The fixed gap ss between gates holds a contact of length lc = x·ss and two spacers, each of thickness Ls = (ss−lc)/2. A contact has specific contact resistivity rho, width w and transfer length lt = √(rho/sheet resistance). At distance y from its channel-side edge, the semiconductor beneath carries the current fraction sinh((lc−y)/lt)/sinh(lc/lt). For short contacts (lc ≪ lt), R = r0+aa/lc with aa = 2·rho/w. Four parallel-plate spacer capacitors of permittivity ε and area A give C = c0+bb/Ls with bb = 4εA. The resistance r0 and capacitance c0 are independent of the split. Define rr = r0·ss/aa, cc = c0·ss/(2·bb), pp = √(1+rr) and qq = √(1+cc). The scaled delay fx is τ in units of 2·aa·bb/ss², and xs = qq/(pp+qq) is the optimal contact fraction.
-/

open Real

namespace SplittingTheGapBetweenTransistorGates

/-- At the edge of the contact facing the channel, y = 0, the current fraction in the semiconductor is 1. -/
theorem current_fraction_one_at_channel_edge (lc lt : ℝ) (hlc : 0 < lc) (hlt : 0 < lt) :
    sinh ((lc - 0) / lt) / sinh (lc / lt) = 1 := by
  field_simp
  ring

/-- At the far edge of the contact, y = lc, the current fraction in the semiconductor is 0. -/
theorem current_fraction_zero_at_far_edge (lc lt : ℝ) (hlc : 0 < lc) (hlt : 0 < lt) :
    sinh ((lc - lc) / lt) / sinh (lc / lt) = 0 := by
  norm_num

/-- The resistance of one contact, given by −rho/w times the y-derivative of the current fraction at y = 0, equals (rho/(w·lc))·u·coth u with u = lc/lt. -/
theorem contact_resistance_coth_form (lc lt rho w : ℝ) (hlc : 0 < lc) (hlt : 0 < lt) (hrho : 0 < rho) (hw : 0 < w) :
    (-(rho / w)) * deriv (fun y ↦ sinh ((lc - y) / lt) / sinh (lc / lt)) 0 = rho / (w * lc) * (lc / lt) / tanh (lc / lt) := by
  have hder : HasDerivAt (fun y ↦ sinh ((lc - y) / lt) / sinh (lc / lt)) _ 0 :=
    (((hasDerivAt_id' _).const_sub lc).div_const lt).sinh.div_const (sinh (lc / lt))
  rw [hder.deriv]
  simp only [Real.sinh_eq, Real.cosh_eq, Real.tanh_eq_sinh_div_cosh]
  field_simp
  ring

/-- The delay RC at contact fraction x equals 2·aa·bb/ss² times (rr + 1/x)(cc + 1/(1 − x)), with rr and cc written out as r0·ss/aa and c0·ss/(2·bb). -/
theorem delay_in_scaled_form (aa bb ss r0 c0 x : ℝ) (haa : 0 < aa) (hbb : 0 < bb) (hss : 0 < ss) (hr0 : 0 < r0)
    (hc0 : 0 < c0) (hx : 0 < x) (hne : ss - x * ss ≠ 0) (hne1 : 1 - x ≠ 0) :
    (r0 + aa / (x * ss)) * (c0 + 2 * bb / (ss - x * ss)) = 2 * aa * bb / ss ^ 2 * (r0 * ss / aa + 1 / x) * (c0 * ss / (2 * bb) + 1 / (1 - x)) := by
  field_simp

/-- The scaled delay (rr + 1/x)(cc + 1/(1 − x)) separates into the constant rr·cc and the two pole terms (1 + cc)/x and (1 + rr)/(1 − x). -/
theorem scaled_delay_partial_fractions (rr cc x fx : ℝ) (hrr : 0 < rr) (hcc : 0 < cc) (hx : 0 < x) (hne : 1 - x ≠ 0)
    (efx : fx = (rr + 1 / x) * (cc + 1 / (1 - x))) :
    fx = rr * cc + (1 + cc) / x + (1 + rr) / (1 - x) := by
  subst efx
  field_simp
  ring

/-- The contact fraction xs = √(1 + cc)/(√(1 + rr) + √(1 + cc)) satisfies xs·(1 + rr·xs) = (1 − xs)(1 + cc·(1 − xs)), the condition for a stationary delay with denominators cleared. -/
theorem optimal_fraction_satisfies_stationarity_condition (rr cc xs : ℝ) (hrr : 0 < rr) (hcc : 0 < cc)
    (exs : xs = √(1 + cc) / (√(1 + rr) + √(1 + cc))) :
    xs * (1 + rr * xs) = (1 - xs) * (1 + cc * (1 - xs)) := by
  subst exs
  grind

/-- The split-dependent part of the scaled delay, qq²/x + pp²/(1 − x), minus (pp + qq)² equals the square (qq·(1 − x) − pp·x)² divided by x(1 − x). -/
theorem excess_delay_has_square_numerator (pp qq x : ℝ) (hpp : 0 < pp) (hqq : 0 < qq) (hx : 0 < x) (hne : 1 - x ≠ 0)
    (hne1 : x * (1 - x) ≠ 0) :
    qq ^ 2 / x + pp ^ 2 / (1 - x) - (pp + qq) ^ 2 = (qq * (1 - x) - pp * x) ^ 2 / (x * (1 - x)) := by
  field_simp
  ring

/-- The split-dependent part of the scaled delay minus (pp + qq)² equals (pp + qq)² times the squared distance of x from qq/(pp + qq), divided by x(1 − x). -/
theorem excess_delay_by_distance_from_optimum (pp qq x : ℝ) (hpp : 0 < pp) (hqq : 0 < qq) (hx : 0 < x) (hne : 1 - x ≠ 0)
    (hne1 : x * (1 - x) ≠ 0) :
    qq ^ 2 / x + pp ^ 2 / (1 - x) - (pp + qq) ^ 2 = (pp + qq) ^ 2 * (x - qq / (pp + qq)) ^ 2 / (x * (1 - x)) := by
  field_simp
  ring

/-- The optimal contact fraction xs minus the even split 1/2 equals (cc − rr)/(2(√(1 + rr) + √(1 + cc))²). -/
theorem optimal_fraction_offset_from_even_split (rr cc xs : ℝ) (hrr : 0 < rr) (hcc : 0 < cc)
    (exs : xs = √(1 + cc) / (√(1 + rr) + √(1 + cc))) :
    xs - 1 / 2 = (cc - rr) / (2 * (√(1 + rr) + √(1 + cc)) ^ 2) := by
  subst exs
  grind

/-- At r0 = 0 and c0 = 0, the expression for the minimum delay, r0·c0 + (2·aa·bb/ss²)(√(1 + rr) + √(1 + cc))², equals 8·aa·bb/ss². -/
theorem minimum_delay_formula_without_fixed_parts (aa bb ss : ℝ) (haa : 0 < aa) (hbb : 0 < bb) (hss : 0 < ss) :
    0 * 0 + 2 * aa * bb / ss ^ 2 * (√(1 + 0 * ss / aa) + √(1 + 0 * ss / (2 * bb))) ^ 2 = 8 * aa * bb / ss ^ 2 := by
  simp
  ring

end SplittingTheGapBetweenTransistorGates
